import Mathlib

/-!
# Residual error and calibration noise in the two-point correction of a CMOS sensor

A pixel of a uniformly lit CMOS sensor collects on average xs electrons and outputs, in electrons, an offset plus a·xs + b·xs². Here a is its gain divided by the array's mean gain, b its quadratic coefficient, and bm the array mean of b. Two-point correction is the linear map sending the pixel's outputs at the calibration levels xa and xb = xa + dx to those levels; the offset cancels. The sum of the levels is ss, their midpoint is xc, and dd = xs − xc. The signal range runs from 0 to LL. For shot noise the response is treated as linear, and e1 and e2 are the errors, in electrons, of the lower and upper calibration images. For averages over M frames these errors are independent, with variances xa/M and xb/M.
-/

open Real

namespace ResidualErrorAndCalibrationNoiseIn

/-- For positive a, b, xs, xa and dx, the corrected signal minus the true signal equals the pixel factor b/(a + b·(2·xa + dx)) times the signal factor (xs − xa)(xs − xa − dx). -/
theorem two_point_correction_error_factorizes (xs xa dx a b : ℝ) (hxs : 0 < xs) (hxa : 0 < xa) (hdx : 0 < dx) (ha : 0 < a) (hb : 0 < b)
    (hne : a * (xa + dx) + b * (xa + dx) ^ 2 - (a * xa + b * xa ^ 2) ≠ 0) :
    xa + dx * (a * xs + b * xs ^ 2 - (a * xa + b * xa ^ 2)) / (a * (xa + dx) + b * (xa + dx) ^ 2 - (a * xa + b * xa ^ 2)) - xs = b * (xs - xa) * (xs - xa - dx) / (a + b * (2 * xa + dx)) := by
  grind

/-- For positive a, b, bm and ss, the pixel factor b/(a + b·ss) minus that of a pixel with the mean coefficients 1 and bm equals (b − bm·a)/((1 + bm·ss)(a + b·ss)). -/
theorem pixel_factor_deviation_from_mean_coefficient_pixel (a b bm ss : ℝ) (ha : 0 < a) (hb : 0 < b) (hbm : 0 < bm) (hss : 0 < ss) :
    b / (a + b * ss) - bm / (1 + bm * ss) = (b - bm * a) / ((1 + bm * ss) * (a + b * ss)) := by
  field_simp
  ring

/-- The signal factor p(x) = (x − xa)(x − xb) satisfies p(0) − 2·p(LL/2) + p(LL) = LL²/2 for any positive calibration levels and range. -/
theorem signal_factor_second_difference_over_range (xa xb LL : ℝ) (hxa : 0 < xa) (hxb : 0 < xb) (hLL : 0 < LL) :
    xa * xb - 2 * (LL / 2 - xa) * (LL / 2 - xb) + (LL - xa) * (LL - xb) = LL ^ 2 / 2 := by
  ring

/-- For a linear response, the derivative of the corrected signal with respect to the lower calibration error e1, at e1 = e2 = 0, is −(1 − ξ), where ξ = (xs − xa)/dx. -/
theorem sensitivity_to_lower_calibration_error (xs xa dx : ℝ) (hxs : 0 < xs) (hxa : 0 < xa) (hdx : 0 < dx) (hne : dx + 0 - 0 ≠ 0) :
    deriv (fun e1 ↦ xa + dx * (xs - xa - e1) / (dx + 0 - e1)) 0 = -(1 - (xs - xa) / dx) := by
  have hder : HasDerivAt (fun e1 ↦ xa + dx * (xs - xa - e1) / (dx + 0 - e1)) _ 0 :=
    ((((hasDerivAt_id' _).const_sub (xs - xa)).const_mul dx).fun_div ((hasDerivAt_id' _).const_sub (dx + 0)) (by positivity)).const_add xa
  rw [hder.deriv]
  field_simp
  ring

/-- For a linear response, the derivative of the corrected signal with respect to the upper calibration error e2, at e1 = e2 = 0, is −ξ, where ξ = (xs − xa)/dx. -/
theorem sensitivity_to_upper_calibration_error (xs xa dx : ℝ) (hxs : 0 < xs) (hxa : 0 < xa) (hdx : 0 < dx) (hne : dx + 0 - 0 ≠ 0) :
    deriv (fun e2 ↦ xa + dx * (xs - xa - 0) / (dx + e2 - 0)) 0 = (-(xs - xa)) / dx := by
  have hder : HasDerivAt (fun e2 ↦ xa + dx * (xs - xa - 0) / (dx + e2 - 0)) _ 0 :=
    ((hasDerivAt_const _ (dx * (xs - xa - 0))).fun_div (((hasDerivAt_id' _).const_add dx).sub_const 0) (by positivity)).const_add xa
  rw [hder.deriv]
  field_simp
  ring

/-- With ξ = 1/2 + dd/dx and the levels xa = xc − dx/2 and xb = xc + dx/2, the sum (1 − ξ)²·xa + ξ²·xb, which is M times the variance of the first-order calibration error, equals xc/2 + dd + 2·xc·dd²/dx². -/
theorem calibration_noise_variance_about_midpoint (dx xc dd : ℝ) (hdx : 0 < dx) (hxc : 0 < xc) :
    (1 / 2 - dd / dx) ^ 2 * (xc - dx / 2) + (1 / 2 + dd / dx) ^ 2 * (xc + dx / 2) = xc / 2 + dd + 2 * xc * dd ^ 2 / dx ^ 2 := by
  field_simp
  ring

end ResidualErrorAndCalibrationNoiseIn
